import Mathlib

/-!
# Fluorescence thickness gauging: count and thickness error

A uniform gold film of thickness t and density ρ is gauged by its Au Lα fluorescence, excited by a parallel monochromatic beam. Only primary fluorescence is counted, without background. The variable x is the dimensionless thickness χρt, where χ is the sum of the film's mass attenuation coefficients for the incident and the Lα photons, each divided by the sine of that beam's angle to the surface. The count is n(1 − exp(−x)), where n is the count from an infinitely thick film at the same incident dose.

For Poisson counts and linear error propagation, with χρ and n known exactly, (exp(x) − 1)/x is the relative standard error of t times the square root of the detected count. Here it is studied with that count held equal for all thicknesses, so the incident dose varies with x.
-/

open Real

namespace FluorescenceThicknessGaugingCountAndThickness

/-- At fixed n, the derivative of the fluorescence count with respect to the dimensionless thickness x equals the count divided by exp(x) − 1. -/
theorem deriv_count_eq_count_div_exp_sub_one (x n : ℝ) (hx : 0 < x) (hn : 0 < n) (hne : exp x - 1 ≠ 0) :
    deriv (fun x ↦ n * (1 - exp (-x))) x = n * (1 - exp (-x)) / (exp x - 1) := by
  have hder : HasDerivAt (fun x ↦ n * (1 - exp (-x))) _ x :=
    ((hasDerivAt_id' _).fun_neg.exp.const_sub 1).const_mul n
  rw [hder.deriv]
  simp only [Real.exp_add, Real.exp_sub, Real.exp_neg]
  field_simp

/-- At a fixed detected count, the relative thickness error times the square root of that count has the derivative (x exp(x) − exp(x) + 1)/x² with respect to x. -/
theorem deriv_scaled_thickness_error_at_fixed_count (x : ℝ) (hx : 0 < x) :
    deriv (fun x ↦ (exp x - 1) / x) x = (x * exp x - exp x + 1) / x ^ 2 := by
  have hder : HasDerivAt (fun x ↦ (exp x - 1) / x) _ x :=
    ((hasDerivAt_id' _).exp.sub_const 1).fun_div (hasDerivAt_id' _) (by positivity)
  rw [hder.deriv]
  ring

/-- The numerator of the error's slope at fixed detected count, x exp(x) − exp(x) + 1, has the derivative x exp(x) with respect to x. -/
theorem deriv_numerator_of_error_slope (x : ℝ) (hx : 0 < x) :
    deriv (fun x ↦ x * exp x - exp x + 1) x = x * exp x := by
  have hder : HasDerivAt (fun x ↦ x * exp x - exp x + 1) _ x :=
    (((hasDerivAt_id' _).fun_mul (hasDerivAt_id' _).exp).fun_sub (hasDerivAt_id' _).exp).add_const 1
  rw [hder.deriv]
  ring

end FluorescenceThicknessGaugingCountAndThickness
